import Mathlib

/-!
# Elastic balance and apparent activation energy of void nucleation in a copper line

A copper line, bonded to its surroundings, is cooled from its stress-free temperature and then loses atoms under current. Stress is hydrostatic and strains are small and elastic, apart from thermal expansion and atom loss. K1 is the bulk modulus of copper, and K2 the cavity stiffness, defined by a linear wall strain −sbal/(3·K2). n is the fraction of atoms lost from a segment, da the linear expansion coefficient of copper minus that of the surroundings, dT the stress-free temperature minus the line temperature, and sbal the stress, positive in tension.

A void nucleates at a fixed critical tension. y is the absolute temperature, En the activation energy of atomic diffusion, ks Boltzmann's constant, and v the temperature at which thermal tension alone reaches the critical value. The apparent activation energy of the nucleation time is En − ks·y − 2·ks·y²/(y − v), for y above v.
-/

open Real

namespace ElasticBalanceAndApparentActivationEnergy

/-- If the stress is K1·K2/(K1 + K2) times (n + 3·da·dT), the copper and the cavity wall have equal linear strains. Both strains are counted from the free thermal strain of the surroundings. -/
theorem copper_strain_eq_wall_strain (K1 K2 n da dT sbal : ℝ) (hK1 : 0 < K1) (hK2 : 0 < K2) (hn : 0 < n) (hda : 0 < da)
    (hdT : 0 < dT) (esbal : sbal = K1 * K2 / (K1 + K2) * (n + 3 * da * dT)) :
    (-da) * dT - n / 3 + sbal / (3 * K1) = (-sbal) / (3 * K2) := by
  subst esbal
  field_simp
  ring

/-- The apparent activation energy multiplied by y − v, written without a fraction, equals minus the quadratic 3·ks·y² − (En + ks·v)·y + En·v in the temperature y. -/
theorem apparent_energy_mul_temp_diff_eq_neg_quadratic (y En ks v : ℝ) (hy : 0 < y) (hEn : 0 < En) (hks : 0 < ks) (hv : 0 < v) :
    (En - ks * y) * (y - v) - 2 * ks * y ^ 2 = -(3 * ks * y ^ 2 - (En + ks * v) * y + En * v) := by
  ring

end ElasticBalanceAndApparentActivationEnergy
